import Mathlib

/-!
# Einstein relation in a semiconductor with an exponential band tail

Electrons at temperature T occupy a band (weight N_c) and its exponential tail (weight N_t, width kT₀). For a Fermi level E_F deep below the band edge, at depth Δ = xkT, the total density is taken as n = N_t[A·exp(−al·x) + B·exp(−x)], with al = T/T₀ < 1, A = π·al/sin(π·al) and B = N_c/N_t − al/(1−al).

The Einstein relation between diffusion coefficient D and mobility μ reads η = eD/(μkT) = n/(kT·dn/dE_F) = (1+w)/(al+w), where w = (B/A)exp(−Δ/ε) and 1/ε = 1/kT − 1/kT₀.

In equilibrium in an electric field F along z, dx/dz equals Fd = eF/kT. Here dens is n, slope is kT·dn/dE_F, and C1, C2 are the two terms of n at z = 0.

For B > al·A, the crossover depth is Δ* = ε·ln[B/(al·A)], and s = (Δ−Δ*)/ε, so w = al·exp(−s).
-/

open Real

namespace EinsteinRelationInASemiconductorWith

/-- For the density n = C1·exp(−al·Fd·z) + C2·exp(−Fd·z), with C1, C2, al, Fd and z positive, the ratio η = dens/slope satisfies −η·dn/dz = n·Fd. With this η, the diffusion current cancels the drift current. -/
theorem drift_balances_diffusion_for_two_term_density (z C1 C2 Fd al dens slope : ℝ) (hz : 0 < z) (hC1 : 0 < C1) (hC2 : 0 < C2) (hFd : 0 < Fd)
    (hal : 0 < al) (edens : dens = C1 * exp ((-al) * Fd * z) + C2 * exp ((-Fd) * z))
    (eslope : slope = al * C1 * exp ((-al) * Fd * z) + C2 * exp ((-Fd) * z)) :
    (-(dens / slope)) * deriv (fun z ↦ C1 * exp ((-al) * Fd * z) + C2 * exp ((-Fd) * z)) z = dens * Fd := by
  subst eslope edens
  have hder : HasDerivAt (fun z ↦ C1 * exp ((-al) * Fd * z) + C2 * exp ((-Fd) * z)) _ z :=
    (((hasDerivAt_id' _).const_mul ((-al) * Fd)).exp.const_mul C1).fun_add (((hasDerivAt_id' _).const_mul (-Fd)).exp.const_mul C2)
  rw [hder.deriv]
  field_simp
  ring

/-- The derivative of η = (1 + w)/(al + w) with respect to w at w = 0, the deep Fermi level limit, is (1 − 1/al)/al. -/
theorem einstein_ratio_first_order_coefficient (al : ℝ) (hal : 0 < al) (hne : al + 0 ≠ 0) :
    deriv (fun w ↦ (1 + w) / (al + w)) 0 = (1 - 1 / al) / al := by
  have hder : HasDerivAt (fun w ↦ (1 + w) / (al + w)) _ 0 :=
    ((hasDerivAt_id' _).const_add 1).fun_div ((hasDerivAt_id' _).const_add al) (by positivity)
  rw [hder.deriv]
  field_simp
  ring

/-- For s > 0, a Fermi level deeper than the crossover, η at w = al·exp(−s) is the weighted mean of the tail value 1/al and the band value 1, with weights 1/(1 + exp(−s)) and 1/(1 + exp(s)) respectively. -/
theorem einstein_ratio_is_weighted_mean_of_limits (al s : ℝ) (hal : 0 < al) (hs : 0 < s) :
    (1 + al * exp (-s)) / (al + al * exp (-s)) = 1 / al / (1 + exp (-s)) + 1 / (1 + exp s) := by
  simp only [Real.exp_add, Real.exp_sub, Real.exp_neg]
  field_simp
  ring

end EinsteinRelationInASemiconductorWith
